import Mathlib

/-!
# Hot-atom recombination and coverage of H on Si(100)

Hydrogen atoms arrive on a Si(100) surface where each site holds at most one H atom. A trapped hot atom visits sites until it either recombines with an adsorbed atom to H₂, which leaves, or sticks at an empty site. Each visited site is taken as occupied with probability th, independently of earlier visits, and thermal desorption is neglected.

Here th is the coverage (the occupied fraction of sites), and r is the recombination probability per visit to an occupied site divided by the sticking probability per visit to an empty site. Pf is the probability that a trapped hot atom ends by recombining. g is the net coverage rate dth/dτ, where the dimensionless time τ is the number of atoms trapped per surface site since the start, at constant flux.
-/

open Real

namespace HotAtomRecombinationAndCoverageOf

/-- The net coverage rate g equals 1 − 2 Pf, the sticking probability of a trapped hot atom minus its recombination probability. -/
theorem net_coverage_rate_eq_one_sub_two_mul_recombination_probability (r th Pf g : ℝ) (hr : 0 < r) (hth : 0 < th) (hne : 1 + (r - 1) * th ≠ 0)
    (ePf : Pf = r * th / (1 + (r - 1) * th))
    (eg : g = (1 - (1 + r) * th) / (1 + (r - 1) * th)) :
    1 - 2 * Pf = g := by
  subst eg ePf
  grind

/-- At zero coverage, the derivative of the recombination probability with respect to coverage is r. -/
theorem recombination_probability_slope_at_zero_coverage (r : ℝ) (hr : 0 < r) (hne : 1 + (r - 1) * 0 ≠ 0) :
    deriv (fun th ↦ r * th / (1 + (r - 1) * th)) 0 = r := by
  have hder : HasDerivAt (fun th ↦ r * th / (1 + (r - 1) * th)) _ 0 :=
    ((hasDerivAt_id' _).const_mul r).fun_div (((hasDerivAt_id' _).const_mul (r - 1)).const_add 1) (by positivity)
  rw [hder.deriv]
  ring

/-- At full coverage, the derivative of the recombination probability with respect to coverage is 1/r. -/
theorem recombination_probability_slope_at_full_coverage (r : ℝ) (hr : 0 < r) (hne : 1 + (r - 1) * 1 ≠ 0) :
    deriv (fun th ↦ r * th / (1 + (r - 1) * th)) 1 = 1 / r := by
  have hder : HasDerivAt (fun th ↦ r * th / (1 + (r - 1) * th)) _ 1 :=
    ((hasDerivAt_id' _).const_mul r).fun_div (((hasDerivAt_id' _).const_mul (r - 1)).const_add 1) (by positivity)
  rw [hder.deriv]
  grind

/-- Half the derivative of 1/g with respect to coverage, taken at zero coverage, is r. This is the coefficient of th² in the expansion of the time τ needed to reach coverage th from an empty surface. -/
theorem half_slope_of_inverse_coverage_rate_at_zero_coverage (r : ℝ) (hr : 0 < r) (hne : (1 - (1 + r) * 0) / (1 + (r - 1) * 0) ≠ 0)
    (hne1 : 1 + (r - 1) * 0 ≠ 0) :
    deriv (fun th ↦ 1 / ((1 - (1 + r) * th) / (1 + (r - 1) * th))) 0 / 2 = r := by
  have hder : HasDerivAt (fun th ↦ 1 / ((1 - (1 + r) * th) / (1 + (r - 1) * th))) _ 0 :=
    (hasDerivAt_const _ 1).fun_div ((((hasDerivAt_id' _).const_mul (1 + r)).const_sub 1).fun_div (((hasDerivAt_id' _).const_mul (r - 1)).const_add 1) (by positivity)) (by positivity)
  rw [hder.deriv]
  ring

/-- At the steady coverage 1/(1 + r), the derivative of the net coverage rate g with respect to coverage is −(1 + r)²/(2r). -/
theorem net_coverage_rate_slope_at_steady_coverage (r : ℝ) (hr : 0 < r) (hne : 1 + (r - 1) * (1 / (1 + r)) ≠ 0) :
    deriv (fun th ↦ (1 - (1 + r) * th) / (1 + (r - 1) * th)) (1 / (1 + r)) = (-(1 + r) ^ 2) / (2 * r) := by
  have hder : HasDerivAt (fun th ↦ (1 - (1 + r) * th) / (1 + (r - 1) * th)) _ (1 / (1 + r)) :=
    (((hasDerivAt_id' _).const_mul (1 + r)).const_sub 1).fun_div (((hasDerivAt_id' _).const_mul (r - 1)).const_add 1) (by positivity)
  rw [hder.deriv]
  grind

end HotAtomRecombinationAndCoverageOf
